import Mathlib

/-!
# Stretching and interfacial energy per chain in solvent-swollen diblock lamellae

A diblock copolymer forms lamellae of period L, swollen uniformly by a neutral solvent to polymer volume fraction p. Each chain has N segments of volume v and statistical length b; a fraction f belongs to the first block. chi is the Flory–Huggins parameter between the blocks before dilution. Energies are in units of k_BT.

The following expressions are premises. The blocks extend from an interface to the domain midplanes, over heights fL/2 and (1−f)L/2. A block of M segments and height H has stretching energy 3H²/(2Mb²) as a single Gaussian spring, or mean energy π²H²/(8Mb²) as part of a brush in strong-stretching theory. In the dilution approximation the interfacial tension is (pb/v)√(p·chi/6). With two interfaces per period, the area per chain is 2Nv/(pL). The theorems are algebraic steps combining these expressions into energies per chain.
-/

open Real

namespace StretchingAndInterfacialEnergyPerChain

/-- The energies of two Gaussian springs of fN and (1−f)N segments, spanning fL/2 and (1−f)L/2, add up to 3L²/(8Nb²), which does not depend on f. -/
theorem two_spring_stretching_energy_independent_of_composition (N b L f : ℝ) (hN : 0 < N) (hb : 0 < b) (hL : 0 < L) (hf : 0 < f)
    (hne : 2 * (1 - f) * N * b ^ 2 ≠ 0) :
    3 * (f * L / 2) ^ 2 / (2 * f * N * b ^ 2) + 3 * ((1 - f) * L / 2) ^ 2 / (2 * (1 - f) * N * b ^ 2) = 3 * L ^ 2 / (8 * N * b ^ 2) := by
  field_simp
  ring

/-- The tension (pb/v)√(p·chi/6) times the area per chain 2Nv/(pL) equals 2Nb√(p·chi/6)/L, the interfacial energy per chain. -/
theorem tension_times_area_gives_interfacial_energy_per_chain (p chi N b v L : ℝ) (hp : 0 < p) (hchi : 0 < chi) (hN : 0 < N) (hb : 0 < b) (hv : 0 < v)
    (hL : 0 < L) :
    p * b / v * √(p * chi / 6) * (2 * N * v / (p * L)) = 2 * N * b * √(p * chi / 6) / L := by
  field_simp

/-- The mean stretching energies of two blocks of fN and (1−f)N segments, in brushes of heights fL/2 and (1−f)L/2, add up to π²L²/(32Nb²), which does not depend on f. -/
theorem brush_stretching_energy_independent_of_composition (N b L f : ℝ) (hN : 0 < N) (hb : 0 < b) (hL : 0 < L) (hf : 0 < f)
    (hne : 8 * (1 - f) * N * b ^ 2 ≠ 0) :
    π ^ 2 * (f * L / 2) ^ 2 / (8 * f * N * b ^ 2) + π ^ 2 * ((1 - f) * L / 2) ^ 2 / (8 * (1 - f) * N * b ^ 2) = π ^ 2 * L ^ 2 / (32 * N * b ^ 2) := by
  field_simp
  ring

end StretchingAndInterfacialEnergyPerChain
